import Mathlib

/-!
# Elastic free energy of a biaxially strained corundum film

A corundum (Al₂O₃) film on a rigid wafer has its c axis along the surface normal z and an unloaded top surface. The wafer imposes equal in-plane strains s = ε_xx = ε_yy, measured from the stress-free state with tension positive. There is no shear, and sz = ε_zz is the normal strain. The stiffnesses C₁₁, C₁₂, C₁₃, C₃₃ are written k11, k12, k13, k33 and assumed positive. In linear isothermal elasticity, the elastic free energy per unit stress-free volume is

w = (k11 + k12)·s² + 2·k13·s·sz + k33·sz²/2.

The unloaded surface requires ∂w/∂sz = 0. The symbol szr = −2·k13·s/k33 denotes the relaxed normal strain, wrel is the value of w at sz = szr, and Ys = k11 + k12 − 2·k13²/k33 is the biaxial modulus.
-/

open Real

namespace ElasticFreeEnergyOfABiaxially

/-- At fixed in-plane strain s, the derivative of the elastic free energy density with respect to the normal strain sz is k33·(sz − szr), where szr = −2·k13·s/k33. -/
theorem energy_density_deriv_normal_strain (k11 k12 k13 k33 s sz szr : ℝ) (hk11 : 0 < k11) (hk12 : 0 < k12) (hk13 : 0 < k13)
    (hk33 : 0 < k33) (eszr : szr = (-2) * k13 * s / k33) :
    deriv (fun sz ↦ (k11 + k12) * s ^ 2 + 2 * k13 * s * sz + k33 * sz ^ 2 / 2) sz = k33 * (sz - szr) := by
  subst eszr
  have hder : HasDerivAt (fun sz ↦ (k11 + k12) * s ^ 2 + 2 * k13 * s * sz + k33 * sz ^ 2 / 2) _ sz :=
    (((hasDerivAt_id' _).const_mul (2 * k13 * s)).const_add ((k11 + k12) * s ^ 2)).fun_add ((((hasDerivAt_id' _).fun_pow 2).const_mul k33).div_const 2)
  rw [hder.deriv]
  field_simp
  ring

/-- At the relaxed normal strain szr, the elastic free energy density equals Ys·s², the biaxial modulus times the square of the in-plane strain. -/
theorem relaxed_energy_density_eq_biaxial_modulus_mul_strain_sq (k11 k12 k13 k33 s Ys szr wrel : ℝ) (hk11 : 0 < k11) (hk12 : 0 < k12) (hk13 : 0 < k13)
    (hk33 : 0 < k33) (eYs : Ys = k11 + k12 - 2 * k13 ^ 2 / k33)
    (eszr : szr = (-2) * k13 * s / k33)
    (ewrel : wrel = (k11 + k12) * s ^ 2 + 2 * k13 * s * szr + k33 * szr ^ 2 / 2) :
    wrel = Ys * s ^ 2 := by
  subst ewrel eszr eYs
  field_simp
  ring

end ElasticFreeEnergyOfABiaxially
